import Mathlib

/-!
# Freezing undercooling of solder balls: derivatives of the liquid fraction, the mode and the time to reach the mode

Identical, independent solder balls of volume Vs, each uniform in temperature, pass the liquidus fully liquid at time zero and cool at the constant rate qs. The undercooling x is the liquidus temperature minus the ball's temperature. Nuclei appear only for x ≥ 0, as a Poisson process with rate Js·exp(x/ws) per unit volume. Here Js is the rate at the liquidus, and ws is the extra undercooling that multiplies the rate by e. The first nucleus freezes the whole ball at once.

With the dimensionless parameter av = Vs·Js·ws/qs, the fraction of balls still liquid is S = exp(−av·(exp(x/ws) − 1)). For av ≪ 1, the most probable freezing undercooling (the mode) is ΔTₘ = ws·log(qs/(Vs·Js·ws)), reached at time tₘ = ΔTₘ/qs. The theorems take these expressions as given and compute their derivatives. All variables are positive, and log is the natural logarithm.
-/

open Real

namespace FreezingUndercoolingOfSolderBallsDerivatives

/-- The derivative of the liquid fraction S with respect to the undercooling x equals −(av/ws)·exp(x/ws) times S. -/
theorem deriv_liquid_fraction_wrt_undercooling (x ws av : ℝ) (hx : 0 < x) (hws : 0 < ws) (hav : 0 < av) :
    deriv (fun x ↦ exp ((-av) * (exp (x / ws) - 1))) x = (-(av / ws)) * exp (x / ws) * exp ((-av) * (exp (x / ws) - 1)) := by
  have hder : HasDerivAt (fun x ↦ exp ((-av) * (exp (x / ws) - 1))) _ x :=
    ((((hasDerivAt_id' _).div_const ws).exp.sub_const 1).const_mul (-av)).exp
  rw [hder.deriv]
  ring

/-- At fixed Vs, Js and ws, the time tₘ = ΔTₘ/qs at which the most probable freezing undercooling is reached has the derivative (ws − ΔTₘ)/qs² with respect to the cooling rate qs. -/
theorem deriv_time_to_mode_wrt_cooling_rate (Vs Js ws qs : ℝ) (hVs : 0 < Vs) (hJs : 0 < Js) (hws : 0 < ws) (hqs : 0 < qs) :
    deriv (fun qs ↦ ws * log (qs / (Vs * Js * ws)) / qs) qs = (ws - ws * log (qs / (Vs * Js * ws))) / qs ^ 2 := by
  have hder : HasDerivAt (fun qs ↦ ws * log (qs / (Vs * Js * ws)) / qs) _ qs :=
    ((((hasDerivAt_id' _).div_const (Vs * Js * ws)).log (by positivity)).const_mul ws).fun_div (hasDerivAt_id' _) (by positivity)
  rw [hder.deriv]
  field_simp

/-- At fixed volume Vs, nucleation prefactor Js and cooling rate qs, the derivative of the most probable freezing undercooling ΔTₘ with respect to ws is log(qs/(Vs·Js·ws)) − 1, that is, ΔTₘ/ws − 1. -/
theorem deriv_mode_wrt_nucleation_undercooling_scale (Vs Js ws qs : ℝ) (hVs : 0 < Vs) (hJs : 0 < Js) (hws : 0 < ws) (hqs : 0 < qs) :
    deriv (fun ws ↦ ws * log (qs / (Vs * Js * ws))) ws = log (qs / (Vs * Js * ws)) - 1 := by
  have hder : HasDerivAt (fun ws ↦ ws * log (qs / (Vs * Js * ws))) _ ws :=
    (hasDerivAt_id' _).fun_mul (((hasDerivAt_const _ qs).fun_div ((hasDerivAt_id' _).const_mul (Vs * Js)) (by positivity)).log (by positivity))
  rw [hder.deriv]
  field_simp
  ring

end FreezingUndercoolingOfSolderBallsDerivatives
